import Mathlib

/-!
# Connectivity and rubbery modulus of a diepoxide–diamine network

A diamine with four amine hydrogens cures with a diepoxide to form a rubbery network. Amine hydrogens react only with epoxide groups, all groups of one kind react equally and independently, and finite clusters contain no closed loops. The strands are Gaussian, and the junctions fluctuate as in the phantom network model.

The symbol a is the reacted fraction of the amine hydrogens times the reacted fraction of the epoxide groups. The symbol q is the probability that the path leaving a diamine through one of its four arms leads to a finite branch; it obeys q = 1 − a + aq³. The reduced modulus is the equilibrium shear modulus divided by RT and by the concentration of diamine units, reacted or not. Diamines with three or four arms leading to the infinite network contribute to it.
-/

open Real

namespace ConnectivityAndRubberyModulusOfA

/-- The polynomial aq³ − q + 1 − a, which is zero when q satisfies the finite-branch equation, is the product of q − 1 and the quadratic aq² + aq + a − 1. -/
theorem finite_branch_polynomial_factorization (a q : ℝ) (ha : 0 < a) (hq : 0 < q) :
    a * q ^ 3 - q + 1 - a = (q - 1) * (a * q ^ 2 + a * q + a - 1) := by
  ring

/-- The contributions to the reduced modulus from diamines with three infinite arms, 2q(1 − q)³, and with four, (1 − q)⁴, add up to (1 − q)³(1 + q). -/
theorem reduced_modulus_sum_of_junction_contributions (q : ℝ) (hq : 0 < q) :
    2 * q * (1 - q) ^ 3 + (1 - q) ^ 4 = (1 - q) ^ 3 * (1 + q) := by
  ring

/-- The derivative of the reduced modulus (1 − q)³(1 + q) with respect to the finite-branch probability q is −2(1 − q)²(1 + 2q). -/
theorem deriv_reduced_modulus_wrt_finite_branch_probability (q : ℝ) (hq : 0 < q) :
    deriv (fun q ↦ (1 - q) ^ 3 * (1 + q)) q = (-2) * (1 - q) ^ 2 * (1 + 2 * q) := by
  have hder : HasDerivAt (fun q ↦ (1 - q) ^ 3 * (1 + q)) _ q :=
    (((hasDerivAt_id' _).const_sub 1).fun_pow 3).fun_mul ((hasDerivAt_id' _).const_add 1)
  rw [hder.deriv]
  ring

end ConnectivityAndRubberyModulusOfA
